import Mathlib

/-!
# Composition of a metal film growing in a reactive gas

Metal condenses in a gas of molecules X₂ and forms a film. The gas reacts in a well-mixed surface zone with a constant number n of metal atoms per unit area. Each metal atom brings z sites for X, all open on arrival. A molecule that strikes an open site is incorporated with probability a, and both its atoms fill open sites; one that strikes a filled site returns to the gas. Burial removes metal atoms at random with their bound X, and nothing re-evaporates.

Per unit area and time, rm metal atoms condense and jf gas molecules strike the film. The filled fraction of sites is th initially, sol at time t and ths in the steady state; tau is the relaxation time. The gas is ideal and in equilibrium, with partial pressure p, molecular mass mg and thermal energy w = k_BT.
-/

open Real

namespace CompositionOfAMetalFilmGrowing

/-- A filled fraction that relaxes exponentially from th to ths with time constant tau satisfies the balance equation: the rate of change of bound X in the zone equals capture from the gas minus loss by burial. -/
theorem exponential_relaxation_satisfies_site_balance (a z n t th jf rm tau ths sol : ℝ) (ha : 0 < a) (hz : 0 < z) (hn : 0 < n) (ht : 0 < t)
    (hth : 0 < th) (hjf : 0 < jf) (hrm : 0 < rm) (etau : tau = z * n / (2 * a * jf + z * rm))
    (eths : ths = 2 * a * jf / (2 * a * jf + z * rm))
    (esol : sol = ths + (th - ths) * exp ((-t) / tau)) :
    z * n * deriv (fun t ↦ 2 * a * jf / (2 * a * jf + z * rm) + (th - 2 * a * jf / (2 * a * jf + z * rm)) * exp ((-t) / (z * n / (2 * a * jf + z * rm)))) t = 2 * a * jf * (1 - sol) - z * rm * sol := by
  subst esol eths etau
  have hder : HasDerivAt (fun t ↦ 2 * a * jf / (2 * a * jf + z * rm) + (th - 2 * a * jf / (2 * a * jf + z * rm)) * exp ((-t) / (z * n / (2 * a * jf + z * rm)))) _ t :=
    (((hasDerivAt_id' _).fun_neg.div_const (z * n / (2 * a * jf + z * rm))).exp.const_mul (th - 2 * a * jf / (2 * a * jf + z * rm))).const_add (2 * a * jf / (2 * a * jf + z * rm))
  rw [hder.deriv]
  field_simp
  ring

/-- At time zero, the exponential expression for the filled fraction equals the initial value th. -/
theorem filled_fraction_at_time_zero (a z n th jf rm : ℝ) (ha : 0 < a) (hz : 0 < z) (hn : 0 < n) (hth : 0 < th) (hjf : 0 < jf)
    (hrm : 0 < rm) :
    2 * a * jf / (2 * a * jf + z * rm) + (th - 2 * a * jf / (2 * a * jf + z * rm)) * exp ((-0) / (z * n / (2 * a * jf + z * rm))) = th := by
  norm_num

/-- The metal deposited per unit area within one relaxation time equals the metal content of the zone times the steady fraction of open sites. -/
theorem metal_deposited_in_one_relaxation_time (a z n jf rm tau ths : ℝ) (ha : 0 < a) (hz : 0 < z) (hn : 0 < n) (hjf : 0 < jf)
    (hrm : 0 < rm) (etau : tau = z * n / (2 * a * jf + z * rm))
    (eths : ths = 2 * a * jf / (2 * a * jf + z * rm)) :
    rm * tau = n * (1 - ths) := by
  subst eths etau
  field_simp
  ring

/-- With the gas flux p/√(2π·mg·w), the steady number of X atoms per metal atom equals z·p/(p + p_h), where p_h = z·rm·√(2π·mg·w)/(2·a). -/
theorem steady_composition_in_terms_of_pressure (a z rm mg w p : ℝ) (ha : 0 < a) (hz : 0 < z) (hrm : 0 < rm) (hmg : 0 < mg) (hw : 0 < w)
    (hp : 0 < p) :
    z * (2 * a * (p / √(2 * π * mg * w)) / (2 * a * (p / √(2 * π * mg * w)) + z * rm)) = z * p / (p + z * rm * √(2 * π * mg * w) / (2 * a)) := by
  field_simp

/-- The reciprocal of the steady number of X atoms per metal atom, z·ths, is 1/z plus a term proportional to the ratio of metal flux to gas flux, with the factor 1/(2·a). -/
theorem reciprocal_composition_linear_in_reciprocal_flux (a z jf rm ths : ℝ) (ha : 0 < a) (hz : 0 < z) (hjf : 0 < jf) (hrm : 0 < rm)
    (eths : ths = 2 * a * jf / (2 * a * jf + z * rm)) :
    1 / (z * ths) = 1 / z + rm / (2 * a * jf) := by
  subst eths
  field_simp

end CompositionOfAMetalFilmGrowing
